import Mathlib

/-!
# Frequency dependence of the triple-dipole dispersion coefficient

Three atoms with spherical ground states interact through instantaneous dipole coupling, treated perturbatively in atomic units. With one excitation frequency per atom (x, y, z > 0) and static polarisabilities αA, αB, αC, the Casimir–Polder integrals give the pair coefficient C₆ = (3/2)αAαB·h(x,y) and the triple-dipole coefficient C₉ = (3/2)αAαBαC·F(x,y,z), where

h(x,y) = xy/(x+y),
F(x,y,z) = xyz(x+y+z)/((x+y)(y+z)(z+x)).

In F(s,s,z), s is the frequency shared by two atoms and z the varied frequency of the third. In F(1,1,s), s is the dimensionless factor multiplying the frequency of one of three initially identical atoms, at fixed static polarisabilities.

For identical atoms with static polarisability α and several excitation frequencies, the deviation (3/4)αC₆ − C₉ from the Midzuno–Kihara relation is a positively weighted sum of (h(x,y)+h(y,z)+h(z,x))/4 − F(x,y,z) over frequency triples x, y, z. Here hn = h(x,y), Fn = F(x,y,z) and Dn = (x+y)(y+z)(z+x).
-/

open Real

namespace FrequencyDependenceOfTheTripleDipole

/-- At equal frequencies z = s > 0, the logarithmic derivative ∂ ln F(s,s,z)/∂ ln z of the frequency factor of C₉ is 1/3. -/
theorem log_derivative_at_equal_frequencies_eq_one_third (s : ℝ) (hs : 0 < s) :
    s * deriv (fun z ↦ s * s * z * (s + s + z) / ((s + s) * (s + z) * (z + s))) s / (s * s * s * (s + s + s) / ((s + s) * (s + s) * (s + s))) = 1 / 3 := by
  have hder : HasDerivAt (fun z ↦ s * s * z * (s + s + z) / ((s + s) * (s + z) * (z + s))) _ s :=
    (((hasDerivAt_id' _).const_mul (s * s)).fun_mul ((hasDerivAt_id' _).const_add (s + s))).fun_div ((((hasDerivAt_id' _).const_add s).const_mul (s + s)).fun_mul ((hasDerivAt_id' _).add_const s)) (by positivity)
  rw [hder.deriv]
  field_simp
  ring

/-- For s > 0, the ratio (8/3)F(1,1,s), by which the single-frequency C₉ of three identical atoms changes when one atom's frequency is multiplied by s, equals (4/3)(1 − 1/(1+s)²). -/
theorem triple_dipole_ratio_for_one_scaled_frequency (s : ℝ) (hs : 0 < s) :
    8 / 3 * (1 * 1 * s * (1 + 1 + s) / ((1 + 1) * (1 + s) * (s + 1))) = 4 / 3 * (1 - 1 / (1 + s) ^ 2) := by
  field_simp
  ring

/-- For positive frequencies x, y, z, one quarter of the sum of the three pair factors h, minus the triple-dipole factor F(x,y,z), equals (x²(y−z)² + y²(z−x)² + z²(x−y)²)/(8(x+y)(y+z)(z+x)). -/
theorem midzuno_kihara_deviation_term_as_sum_of_squares (x y z Dn Fn hn : ℝ) (hx : 0 < x) (hy : 0 < y) (hz : 0 < z)
    (eDn : Dn = (x + y) * (y + z) * (z + x)) (eFn : Fn = x * y * z * (x + y + z) / Dn)
    (ehn : hn = x * y / (x + y)) :
    (hn + y * z / (y + z) + z * x / (z + x)) / 4 - Fn = (x ^ 2 * (y - z) ^ 2 + y ^ 2 * (z - x) ^ 2 + z ^ 2 * (x - y) ^ 2) / (8 * Dn) := by
  subst ehn eFn eDn
  field_simp
  ring

end FrequencyDependenceOfTheTripleDipole
